import Mathlib

/-!
# Vacuum polarisation around a uniformly charged tin nucleus: three steps toward the Uehling density

A bare tin nucleus, modelled as a uniformly charged sphere of radius R, polarises the electron–positron vacuum. With x = r/R, an electron's potential energy is −Zαħc/R times (3−x²)/2 inside and 1/x outside.

At first order, the potential couples a free negative-energy state of momentum u = (ux, uy, uz) to a positive-energy state of momentum u′ = (vx, vy, vz), in units of mc (m is the electron mass). Their energies are −om and omp, in units of mc². The spin sum Tsp, the trace of the product of their energy projectors, is taken as 1 − (1+u·u′)/(om·omp).

The induced (Uehling) density is a weighted integral over t ≥ 1 of a radial profile g(x,y), where y = 2tR/λ and λ = ħ/(mc). This profile is taken as (1+y)·exp(−y)·sinh(yx)/(yx) inside and −(y·cosh(y)−sinh(y))·exp(−yx)/(yx) outside.
-/

open Real

namespace VacuumPolarisationAroundAUniformlyCharged

/-- For x > 0, the point-charge potential shape 1/x minus the interior shape (3 − x²)/2 of the uniform sphere equals (1 − x)²(2 + x)/(2x). -/
theorem coulomb_minus_interior_potential_factorises (x : ℝ) (hx : 0 < x) :
    1 / x - (3 - x ^ 2) / 2 = (1 - x) ^ 2 * (2 + x) / (2 * x) := by
  field_simp
  ring

/-- With om = √(1 + |u|²) and omp = √(1 + |u′|²), the spin sum 1 − (1 + u·u′)/(om·omp) equals (|u′ − u|² − (omp − om)²)/(2·om·omp). -/
theorem spin_sum_in_terms_of_momentum_transfer (ux uy uz vx vy vz om omp Tsp : ℝ) (hne : om * omp ≠ 0) (hne1 : 2 * om * omp ≠ 0)
    (eom : om = √(1 + ux ^ 2 + uy ^ 2 + uz ^ 2))
    (eomp : omp = √(1 + vx ^ 2 + vy ^ 2 + vz ^ 2))
    (eTsp : Tsp = 1 - (1 + ux * vx + uy * vy + uz * vz) / (om * omp)) :
    Tsp = ((vx - ux) ^ 2 + (vy - uy) ^ 2 + (vz - uz) ^ 2 - (omp - om) ^ 2) / (2 * om * omp) := by
  subst eTsp eomp eom
  grind

/-- For y > 0, the inside and outside expressions for the profile g(x,y) have the same derivative with respect to x at the nuclear surface x = 1. -/
theorem profile_slopes_match_at_nuclear_surface (y : ℝ) (hy : 0 < y) :
    deriv (fun x ↦ (1 + y) * exp (-y) * sinh (y * x) / (y * x)) 1 = deriv (fun x ↦ (-(y * cosh y - sinh y)) * exp ((-y) * x) / (y * x)) 1 := by
  have hder1 : HasDerivAt (fun x ↦ (1 + y) * exp (-y) * sinh (y * x) / (y * x)) _ 1 :=
    (((hasDerivAt_id' _).const_mul y).sinh.const_mul ((1 + y) * exp (-y))).fun_div ((hasDerivAt_id' _).const_mul y) (by positivity)
  have hder2 : HasDerivAt (fun x ↦ (-(y * cosh y - sinh y)) * exp ((-y) * x) / (y * x)) _ 1 :=
    (((hasDerivAt_id' _).const_mul (-y)).exp.const_mul (-(y * cosh y - sinh y))).fun_div ((hasDerivAt_id' _).const_mul y) (by positivity)
  rw [hder1.deriv, hder2.deriv]
  ring

end VacuumPolarisationAroundAUniformlyCharged
